import Mathlib

/-!
# The energy cumulant at a first-order transition: two algebraic identities

A periodic lattice of V sites passes from one disordered phase (d) to q symmetry-related ordered phases (o). The premise is the partition function Z = exp(−βf_d V) + q exp(−βf_o V), with inverse temperature β and free energies per site f_d, f_o. The energy cumulant is B = 1 − ⟨ε⁴⟩/(3⟨ε²⟩²), where ε is the energy per site. Near the transition, to leading order in large V, ⟨εⁿ⟩ = P_d e_dⁿ + P_o e_oⁿ. Here P_d and P_o are the probabilities of disorder and order, and e_d and e_o are the nonzero phase energies per site at the transition. At P_d = P_o this gives ⟨ε⁴⟩/⟨ε²⟩² = 2(1 + r²)/(1 + r)², where r = e_d²/e_o². The leading-order minimum of B is 2/3 − D²/12, with D = e_d/e_o − e_o/e_d. In the theorems, ya is e_d and yb is e_o.
-/

open Real

namespace TheEnergyCumulantAtAFirst

/-- For a positive squared energy ratio r, the leading-order expression for the cumulant at equal probabilities of order and disorder, 1 − 2(1 + r²)/(3(1 + r)²), equals 2/3 − (1 − r)²/(3(1 + r)²). -/
theorem cumulant_at_equal_probabilities (r : ℝ) (hr : 0 < r) :
    1 - 2 * (1 + r ^ 2) / (3 * (1 + r) ^ 2) = 2 / 3 - (1 - r) ^ 2 / (3 * (1 + r) ^ 2) := by
  field_simp
  ring

/-- For positive phase energies e_d and e_o, the quantity D = e_d/e_o − e_o/e_d equals the latent heat per site, e_d − e_o, times the sum of the two energies divided by their product. -/
theorem energy_ratio_difference_in_terms_of_latent_heat (ya yb : ℝ) (hya : 0 < ya) (hyb : 0 < yb) :
    ya / yb - yb / ya = (ya - yb) * (ya + yb) / (ya * yb) := by
  field_simp
  ring

end TheEnergyCumulantAtAFirst
